import Mathlib

/-!
# Minority-carrier injection ratio of a Schottky diode with a short quasi-neutral layer

In a forward-biased Schottky diode on n-type silicon, holes drift and diffuse through a quasi-neutral layer from the depletion edge (x = 0) to an ohmic contact. Premises are steady state, Boltzmann statistics, Einstein relations, thermionic emission, a flat hole quasi-Fermi level up to x = 0, no recombination, low injection and a uniform field E.

L and Lq are the layer length, a and aq are qE/kT, PA and PB the hole densities at x = 0 and x = L, prof the hole density at x, and flux the hole current density divided by qDₚ (Dₚ: hole diffusion coefficient). bn and bp are the electron and hole mobilities, kt is kT, qq the elementary charge q, Nq the donor density, nq the intrinsic density, pq the equilibrium hole density, Jx the electron current density, Jz the thermionic emission prefactor, and u = aL.
-/

open Real

namespace MinorityCarrierInjectionRatioOfA

/-- The stated hole density profile satisfies the drift-diffusion equation a·p − dp/dx = flux, with the constant flux given by the hole densities at the two ends of the layer. -/
theorem hole_profile_satisfies_drift_diffusion_equation (x a L PA PB flux prof : ℝ) (hx : 0 < x) (ha : 0 < a) (hL : 0 < L) (hPA : 0 < PA)
    (hPB : 0 < PB) (hne : 1 - exp ((-a) * L) ≠ 0) (hne1 : exp (a * L) - 1 ≠ 0)
    (eflux : flux = a * (PA - PB * exp ((-a) * L)) / (1 - exp ((-a) * L)))
    (eprof : prof = flux / a - (PA - PB) * exp (a * x) / (exp (a * L) - 1)) :
    a * prof - deriv (fun x ↦ a * (PA - PB * exp ((-a) * L)) / (1 - exp ((-a) * L)) / a - (PA - PB) * exp (a * x) / (exp (a * L) - 1)) x = flux := by
  subst eprof eflux
  have hder : HasDerivAt (fun x ↦ a * (PA - PB * exp ((-a) * L)) / (1 - exp ((-a) * L)) / a - (PA - PB) * exp (a * x) / (exp (a * L) - 1)) _ x :=
    ((((hasDerivAt_id' _).const_mul a).exp.const_mul (PA - PB)).div_const (exp (a * L) - 1)).const_sub (a * (PA - PB * exp ((-a) * L)) / (1 - exp ((-a) * L)) / a)
  rw [hder.deriv]
  field_simp
  ring

/-- With hole densities pq·(1 + Jx/Jz) at the depletion edge and pq at the ohmic contact, the drift-diffusion hole current divided by the electron current equals (bp/bn)·(nq/Nq)²·[1 + (Jx/Jz)/(1 − exp(−aq·Lq))]. -/
theorem injection_ratio_from_hole_current (bn bp kt qq Nq nq Jx Jz Lq aq pq : ℝ) (hbn : 0 < bn) (hbp : 0 < bp) (hkt : 0 < kt)
    (hqq : 0 < qq) (hNq : 0 < Nq) (hnq : 0 < nq) (hJx : 0 < Jx) (hJz : 0 < Jz) (hLq : 0 < Lq)
    (hne : 1 - exp ((-aq) * Lq) ≠ 0) (eaq : aq = Jx / (bn * Nq * kt))
    (epq : pq = nq ^ 2 / Nq) :
    qq * (bp * kt / qq) * aq * (pq * (1 + Jx / Jz) - pq * exp ((-aq) * Lq)) / (1 - exp ((-aq) * Lq)) / Jx = bp / bn * (nq / Nq) ^ 2 * (1 + Jx / Jz / (1 - exp ((-aq) * Lq))) := by
  subst epq eaq
  grind

/-- The factor u/(1 − exp(−u)) in the injection ratio equals the linear term u plus the remainder u/(exp(u) − 1). -/
theorem injection_factor_eq_linear_term_add_remainder (u : ℝ) (hu : 0 < u) (hne : 1 - exp (-u) ≠ 0) (hne1 : exp u - 1 ≠ 0) :
    u / (1 - exp (-u)) = u + u / (exp u - 1) := by
  simp only [Real.exp_add, Real.exp_sub, Real.exp_neg]
  field_simp
  ring

/-- The gradient of the hole density profile at x is −a·(PA − PB)·exp(a·x)/(exp(a·L) − 1). -/
theorem hole_density_gradient (x a L PA PB : ℝ) (hx : 0 < x) (ha : 0 < a) (hL : 0 < L) (hPA : 0 < PA) (hPB : 0 < PB)
    (hne : 1 - exp ((-a) * L) ≠ 0) (hne1 : exp (a * L) - 1 ≠ 0) :
    deriv (fun x ↦ a * (PA - PB * exp ((-a) * L)) / (1 - exp ((-a) * L)) / a - (PA - PB) * exp (a * x) / (exp (a * L) - 1)) x = (-a) * (PA - PB) * exp (a * x) / (exp (a * L) - 1) := by
  have hder : HasDerivAt (fun x ↦ a * (PA - PB * exp ((-a) * L)) / (1 - exp ((-a) * L)) / a - (PA - PB) * exp (a * x) / (exp (a * L) - 1)) _ x :=
    ((((hasDerivAt_id' _).const_mul a).exp.const_mul (PA - PB)).div_const (exp (a * L) - 1)).const_sub (a * (PA - PB * exp ((-a) * L)) / (1 - exp ((-a) * L)) / a)
  rw [hder.deriv]
  ring

end MinorityCarrierInjectionRatioOfA
